import Mathlib

/-!
# Centroid motion and bath current in a damped parabolic well

Electrons of mass m in the potential mω²z²/2 are damped by the Lindblad operator √γ b, where b lowers the centre-of-mass oscillation. The ground state is displaced by z₀ and released at rest. Lengths are in units of ℓ = √(ħ/(mω)): x = z/ℓ is the position, tau = ωt the time, gg = γ/ω the damping rate and dd = z₀/ℓ the initial displacement; tau, gg and dd are positive. Taken as given are the centroid ze = dd·exp(−gg·tau/2)·cos(tau) and the velocity uu = −dd·exp(−gg·tau/2)·sin(tau), which is the mean total momentum over the total mass, in units of ωℓ. For a single electron, the density in units of 1/ℓ is nn = exp(−(x − ze)²)/√π, and the bath adds to the continuity equation a current, in units of ω, with drift part −gg·x·nn/2 and diffusion part −(gg/4)·∂nn/∂x.
-/

open Real

namespace CentroidMotionAndBathCurrentIn

/-- The derivative of the centroid ze with respect to the time tau equals the velocity uu minus the damping term gg·ze/2. -/
theorem centroid_derivative_eq_velocity_minus_damping_term (tau gg dd uu ze : ℝ) (htau : 0 < tau) (hgg : 0 < gg) (hdd : 0 < dd)
    (euu : uu = (-dd) * exp ((-gg) * tau / 2) * sin tau)
    (eze : ze = dd * exp ((-gg) * tau / 2) * cos tau) :
    deriv (fun tau ↦ dd * exp ((-gg) * tau / 2) * cos tau) tau = uu - gg * ze / 2 := by
  subst eze euu
  have hder : HasDerivAt (fun tau ↦ dd * exp ((-gg) * tau / 2) * cos tau) _ tau :=
    ((((hasDerivAt_id' _).const_mul (-gg)).div_const 2).exp.const_mul dd).fun_mul (hasDerivAt_id' _).cos
  rw [hder.deriv]
  ring

/-- For the Gaussian density nn of one electron centred at ze, the drift and diffusion parts of the bath current add up to −gg·ze·nn/2, the density times the position-independent velocity −gg·ze/2. -/
theorem bath_drift_plus_diffusion_proportional_to_density (x tau gg dd ze nn : ℝ) (htau : 0 < tau) (hgg : 0 < gg) (hdd : 0 < dd)
    (eze : ze = dd * exp ((-gg) * tau / 2) * cos tau) (enn : nn = exp (-(x - ze) ^ 2) / √π) :
    (-gg) * x * nn / 2 - gg * deriv (fun x ↦ exp (-(x - dd * exp ((-gg) * tau / 2) * cos tau) ^ 2) / √π) x / 4 = (-gg) * ze * nn / 2 := by
  subst enn eze
  have hder : HasDerivAt (fun x ↦ exp (-(x - dd * exp ((-gg) * tau / 2) * cos tau) ^ 2) / √π) _ x :=
    (((hasDerivAt_id' _).sub_const (dd * exp ((-gg) * tau / 2) * cos tau)).fun_pow 2).fun_neg.exp.div_const (√π)
  rw [hder.deriv]
  ring

end CentroidMotionAndBathCurrentIn
